import Mathlib

/-!
# Marginal cost of fluorine atoms from C₂F₆ in stirred and plug-flow plasma sources

A steady plasma source at constant temperature, pressure, volume flow and uniform electron density consumes C₂F₆ irreversibly with first-order rate constant k. Each consumed molecule is assumed to give six F atoms, none of which are lost, and each electron loses energy at a fixed rate.

The variable x is the conversion, the fraction of the C₂F₆ feed consumed (physically 0 < x < 1), and log is the natural logarithm. With residence time τ, reaching conversion x requires D = kτ = x/(1 − x) in a stirred source (uniform composition) and D = log(1/(1 − x)) in plug flow (no mixing along the flow). The energy spent per F atom contained in the feed is c₀D, where c₀ is the energy cost per released F atom at low conversion. The derivative dD/dx is therefore the marginal cost of an F atom in units of c₀.
-/

open Real

namespace MarginalCostOfFluorineAtomsFrom

/-- For conversion x > 0 with x ≠ 1, the derivative of the stirred-source expression D = x/(1 − x) with respect to x, the marginal cost in units of c₀, equals 1/(1 − x)². -/
theorem stirred_marginal_cost_eq_inverse_square_of_unconverted_fraction (x : ℝ) (hx : 0 < x) (hne : 1 - x ≠ 0) (hne1 : (1 - x) ^ 2 ≠ 0) :
    deriv (fun x ↦ x / (1 - x)) x = 1 / (1 - x) ^ 2 := by
  have hder : HasDerivAt (fun x ↦ x / (1 - x)) _ x :=
    (hasDerivAt_id' _).fun_div ((hasDerivAt_id' _).const_sub 1) hne
  rw [hder.deriv]
  ring

/-- For conversion x > 0 with x ≠ 1, the derivative of the plug-flow expression D = log(1/(1 − x)) with respect to x, the marginal cost in units of c₀, equals 1/(1 − x). -/
theorem plug_flow_marginal_cost_eq_inverse_of_unconverted_fraction (x : ℝ) (hx : 0 < x) (hne : 1 - x ≠ 0) :
    deriv (fun x ↦ log (1 / (1 - x))) x = 1 / (1 - x) := by
  have hder : HasDerivAt (fun x ↦ log (1 / (1 - x))) _ x :=
    ((hasDerivAt_const _ 1).fun_div ((hasDerivAt_id' _).const_sub 1) hne).log (by positivity)
  rw [hder.deriv]
  field_simp
  ring

end MarginalCostOfFluorineAtomsFrom
